import Mathlib

/-!
# First-order QED shifts: cell volume of a model crystal and a corrected Morse curve

A QED correction W is added to an uncorrected energy U as U + λW, with λ written lam.

For a static cubic crystal at zero pressure, V is the cell volume, Vs its uncorrected equilibrium value and Bs the uncorrected bulk modulus. The model used here takes the correction per cell as W(V) = c1·V + gs·ln V, with positive coefficients c1 and gs, and the corrected equilibrium volume as V(λ) = (Bs·Vs − λ·gs)/(Bs + λ·c1).

For a diatomic molecule with internuclear distance R, U = d·(1 − y)² is a Morse curve of depth d, where y = exp(−a(R − Rₑ)), a > 0 is the Morse parameter and Rₑ the uncorrected bond length. The correction, with its constant part omitted and λ = 1, is w·y. With eta = w/(2d), it reads 2·d·eta·y.
-/

open Real

namespace FirstOrderQedShiftsCellVolume

/-- For the model volume V(λ) = (Bs·Vs − λ·gs)/(Bs + λ·c1) and the correction W(V) = c1·V + gs·ln V, the first-order fractional volume change, dV/dλ at λ = 0 divided by Vs, equals −W′(Vs)/Bs. -/
theorem model_fractional_volume_shift_eq_neg_correction_slope_div_bulk_modulus (Bs Vs c1 gs : ℝ) (hBs : 0 < Bs) (hVs : 0 < Vs) (hc1 : 0 < c1) (hgs : 0 < gs)
    (hne : Bs + 0 * c1 ≠ 0) :
    deriv (fun lam ↦ (Bs * Vs - lam * gs) / (Bs + lam * c1)) 0 / Vs = (-deriv (fun V ↦ c1 * V + gs * log V) Vs) / Bs := by
  have hder1 : HasDerivAt (fun lam ↦ (Bs * Vs - lam * gs) / (Bs + lam * c1)) _ 0 :=
    (((hasDerivAt_id' _).mul_const gs).const_sub (Bs * Vs)).fun_div (((hasDerivAt_id' _).mul_const c1).const_add Bs) (by positivity)
  have hder2 : HasDerivAt (fun V ↦ c1 * V + gs * log V) _ Vs :=
    ((hasDerivAt_id' _).const_mul c1).fun_add (((hasDerivAt_id' _).log (by positivity)).const_mul gs)
  rw [hder1.deriv, hder2.deriv]
  field_simp
  ring

/-- For positive eta ≠ 1, the Morse energy d·(1 − y)² plus the correction 2·d·eta·y equals a Morse expression in y/(1 − eta) with prefactor d·(1 − eta)², plus the constant d − d·(1 − eta)². -/
theorem morse_plus_matching_exponential_is_shifted_morse (d y eta : ℝ) (hd : 0 < d) (hy : 0 < y) (heta : 0 < eta) (hne : 1 - eta ≠ 0) :
    d * (1 - y) ^ 2 + 2 * d * eta * y = d * (1 - eta) ^ 2 * (1 - y / (1 - eta)) ^ 2 + d - d * (1 - eta) ^ 2 := by
  field_simp
  ring

end FirstOrderQedShiftsCellVolume
